import Mathlib

/-!
# Steps in deriving the Landau damping rate of the dipole plasmon in a hard-wall sphere

Ns electrons of mass ms fill a hard-wall sphere of radius Rs at zero temperature, with Fermi wave number ks (ks·Rs ≫ 1); hb is ħ and E_F = hb²ks²/(2ms). The positive background and surrounding matrix have relative permittivities epd and epm. A rigid shift of the electrons along z creates a uniform interior electrostatic field Ein; th is the polar angle. This dipole plasmon, of angular frequency wo, decays into particle-hole pairs, treated as a continuum, at the lowest-order rate Γ = (π·ms·wo³/Ns)W. Here W = Σ|z_ph|²δ(hb·wo − E_p + E_h) sums squared dipole matrix elements over empty orbitals p and occupied orbitals h. The factor gs, taken here as a positive number, stands for the dimensionless integral g(ν) in W, with ν = hb·wo/E_F. Finally, ws is the driving angular frequency and wj a pair's transition angular frequency.
-/

open Real

namespace StepsInDerivingTheLandauDamping

/-- For the potentials −Ein·r·cos th inside the sphere and −Ein·Rs³·cos th/r² outside, the jump of the normal displacement field at r = Rs (outside minus inside), divided by ε₀, is −(epd + 2epm)·Ein·cos th. -/
theorem normal_displacement_jump_of_dipole_potential (th Rs Ein epd epm : ℝ) (hth : 0 < th) (hRs : 0 < Rs) (hEin : 0 < Ein) (hepd : 0 < epd)
    (hepm : 0 < epm) :
    (-epm) * deriv (fun r ↦ (-Ein) * Rs ^ 3 * cos th / r ^ 2) Rs + epd * deriv (fun r ↦ (-Ein) * r * cos th) Rs = (-(epd + 2 * epm)) * Ein * cos th := by
  have hder1 : HasDerivAt (fun r ↦ (-Ein) * Rs ^ 3 * cos th / r ^ 2) _ Rs :=
    (hasDerivAt_const _ ((-Ein) * Rs ^ 3 * cos th)).fun_div ((hasDerivAt_id' _).fun_pow 2) (by positivity)
  have hder2 : HasDerivAt (fun r ↦ (-Ein) * r * cos th) _ Rs :=
    ((hasDerivAt_id' _).const_mul (-Ein)).mul_const (cos th)
  rw [hder1.deriv, hder2.deriv]
  field_simp
  ring

/-- For wj² ≠ ws², the factor 1/(wj² − ws²) of a pair in the independent-electron response equals the free-motion factor −1/ws² times 1 − wj²/(wj² − ws²). -/
theorem response_denominator_split (ws wj : ℝ) (hws : 0 < ws) (hwj : 0 < wj) (hne : wj ^ 2 - ws ^ 2 ≠ 0) :
    1 / (wj ^ 2 - ws ^ 2) = (-(1 / ws ^ 2)) * (1 - wj ^ 2 / (wj ^ 2 - ws ^ 2)) := by
  field_simp
  ring

/-- The factors multiplying W in the width obtained from the response function combine to π·ms·wo³/Ns. They are wo, 1/Ns, the oscillator-strength factor 2ms·wo/hb, the squared pair frequency wo² at resonance, π/(2wo) from the imaginary part, and hb from passing to a delta function of energy. -/
theorem response_function_width_prefactor (ms hb wo Ns : ℝ) (hms : 0 < ms) (hhb : 0 < hb) (hwo : 0 < wo) (hNs : 0 < Ns) :
    wo * (1 / Ns) * (2 * ms * wo / hb) * wo ^ 2 * (π / (2 * wo)) * hb = π * ms * wo ^ 3 / Ns := by
  field_simp

/-- The golden-rule factor 2π/hb, times the squared coupling (ms·wo²)², times the squared zero-point amplitude hb/(2Ns·ms·wo) of the centre of mass, equals π·ms·wo³/Ns. -/
theorem golden_rule_width_prefactor (ms hb wo Ns : ℝ) (hms : 0 < ms) (hhb : 0 < hb) (hwo : 0 < wo) (hNs : 0 < Ns) :
    2 * π / hb * (ms * wo ^ 2) ^ 2 * hb / (2 * Ns * ms * wo) = π * ms * wo ^ 3 / Ns := by
  field_simp

/-- The expression (2/3)·(2hb²/(ms·Rs))²·[E_F/(hb·wo)⁴]·[(ks·Rs)⁴/(4π²)]·ν·gs/2 for the pair sum W simplifies to 4Rs²·E_F²·gs/(3π²(hb·wo)³). -/
theorem pair_sum_constants_collected (Rs ms hb wo ks gs : ℝ) (hRs : 0 < Rs) (hms : 0 < ms) (hhb : 0 < hb) (hwo : 0 < wo)
    (hks : 0 < ks) (hgs : 0 < gs) :
    2 / 3 * (2 * hb ^ 2 / (ms * Rs)) ^ 2 * (hb ^ 2 * ks ^ 2 / (2 * ms)) / (hb * wo) ^ 4 * (ks * Rs) ^ 4 / (4 * π ^ 2) * (hb * wo / (hb ^ 2 * ks ^ 2 / (2 * ms))) * gs / 2 = 4 * Rs ^ 2 * (hb ^ 2 * ks ^ 2 / (2 * ms)) ^ 2 * gs / (3 * π ^ 2 * (hb * wo) ^ 3) := by
  field_simp
  ring

/-- The volume of the sphere times the Fermi-gas density ks³/(3π²) equals 4(ks·Rs)³/(9π), the electron number to leading order. -/
theorem sphere_volume_times_fermi_density (Rs ks : ℝ) (hRs : 0 < Rs) (hks : 0 < ks) :
    4 * π * Rs ^ 3 / 3 * ks ^ 3 / (3 * π ^ 2) = 4 * (ks * Rs) ^ 3 / (9 * π) := by
  field_simp
  ring

/-- With the electron number 4(ks·Rs)³/(9π) for Ns and W = 4Rs²·E_F²·gs/(3π²(hb·wo)³), the rate expression (π·ms·wo³/Ns)W equals 3hb·ks·gs/(4ms·Rs). This is (3v_F/(4Rs))·gs, where v_F = hb·ks/ms is the Fermi velocity. -/
theorem decay_rate_expression_inverse_in_radius (Rs ms hb wo ks gs : ℝ) (hRs : 0 < Rs) (hms : 0 < ms) (hhb : 0 < hb) (hwo : 0 < wo)
    (hks : 0 < ks) (hgs : 0 < gs) :
    π * ms * wo ^ 3 / (4 * (ks * Rs) ^ 3 / (9 * π)) * 4 * Rs ^ 2 * (hb ^ 2 * ks ^ 2 / (2 * ms)) ^ 2 * gs / (3 * π ^ 2 * (hb * wo) ^ 3) = 3 * hb * ks * gs / (4 * ms * Rs) := by
  field_simp
  ring

end StepsInDerivingTheLandauDamping
